import Mathlib

/-!
# Cell averages of the permittivity in a layered waveguide

A lossless, nonmagnetic guide is layered along x, with fields varying as exp(i(βz − ωt)). With k₀ = ω/c, dl is k₀ times the cell size and mu = (β/k₀)². The guide's exact fields are H0, H1 (values of H_y) and F1 (value of −i·c·ε₀·E_z) on a staggered grid; F vanishes at both ends. The numerical mode h0, h1, f1 has eigenvalue nu in place of mu and obeys h1 − h0 = dl·p·f1, f1 = −dl·(1 − nu·b0)·h0 and −f1 = −dl·(1 − nu·b1)·h1. Here p is the mean relative permittivity around F1, and b0, b1 are the means of its inverse around H0, H1. The remainders r1, s0, s1 are left side minus right side of these equations for the exact fields and mu. In a cut cell, a fraction ph has relative permittivity e1 and the rest e2.
-/

open Real

namespace CellAveragesOfThePermittivityIn

/-- On a grid with two H points and one interior F point, the eigenvalue error nu − mu times dl·(b0·H0·h0 + b1·H1·h1) equals the remainders s0 and s1 weighted by h0 and h1, minus r1 weighted by f1. -/
theorem eigenvalue_error_from_remainders_two_cells (dl p h0 h1 H0 H1 F1 mu nu f1 b0 b1 r1 s0 s1 : ℝ) (hdl : 0 < dl) (hp : 0 < p)
    (hh0 : 0 < h0) (hh1 : 0 < h1) (hH0 : 0 < H0) (hH1 : 0 < H1) (hF1 : 0 < F1) (hmu : 0 < mu)
    (hnu : 0 < nu) (ef1 : f1 = (h1 - h0) / (dl * p)) (eb0 : b0 = (1 + f1 / (dl * h0)) / nu)
    (eb1 : b1 = (1 - f1 / (dl * h1)) / nu) (er1 : r1 = H1 - H0 - dl * p * F1)
    (es0 : s0 = F1 + dl * (1 - mu * b0) * H0) (es1 : s1 = (-F1) + dl * (1 - mu * b1) * H1) :
    (nu - mu) * dl * (b0 * H0 * h0 + b1 * H1 * h1) = h0 * s0 + h1 * s1 - f1 * r1 := by
  subst es1 es0 er1 eb1 eb0 ef1
  field_simp
  ring

/-- In a cell shared by two materials, the mean of the inverse permittivity minus the inverse of the arithmetic mean permittivity equals ph·(1 − ph)·(e1 − e2)² divided by the product of e1, e2 and the arithmetic mean. -/
theorem mean_inverse_permittivity_sub_inverse_mean (ph e1 e2 : ℝ) (hph : 0 < ph) (he1 : 0 < e1) (he2 : 0 < e2)
    (hne : ph * e1 + (1 - ph) * e2 ≠ 0) (hne1 : e1 * e2 * (ph * e1 + (1 - ph) * e2) ≠ 0) :
    ph / e1 + (1 - ph) / e2 - 1 / (ph * e1 + (1 - ph) * e2) = ph * (1 - ph) * (e1 - e2) ^ 2 / (e1 * e2 * (ph * e1 + (1 - ph) * e2)) := by
  field_simp
  ring

end CellAveragesOfThePermittivityIn
